import Mathlib

/-!
# Effective number of sites per wafer for unequal numbers of readings

A linewidth is measured on several wafers; failed edge images leave unequal numbers of readings. Each reading is a constant plus a wafer shift (variance σ_A²) plus a site deviation (variance σ_E²). Shifts and deviations are zero-mean, mutually uncorrelated and independent of the failures. The between-wafer mean square then has expectation σ_E² + n₀σ_A², where n₀ = (N − Σnᵢ²/N)/(a − 1) is the effective group size for a wafers with counts nᵢ and total N.

In the algebraic identities below, p, q, r are the counts on three wafers (p, q for two), taken as positive reals. Ns is their total, Q2 their sum of squares, Vs their sample variance (divisor 2), and n0s is n₀ for three wafers. mh is the planned number of sites per wafer, cl the number of interior sites always kept, and x the mean count.
-/

open Real

namespace EffectiveNumberOfSitesPerWafer

/-- For three wafers, the effective group size equals the mean count minus the sample variance of the counts divided by the total number of readings. -/
theorem effective_size_eq_mean_count_sub_variance_div_total (p q r Ns Vs Q2 n0s : ℝ) (hp : 0 < p) (hq : 0 < q) (hr : 0 < r) (eNs : Ns = p + q + r)
    (eVs : Vs = ((p - Ns / 3) ^ 2 + (q - Ns / 3) ^ 2 + (r - Ns / 3) ^ 2) / 2)
    (eQ2 : Q2 = p ^ 2 + q ^ 2 + r ^ 2) (en0s : n0s = (Ns - Q2 / Ns) / 2) :
    n0s = Ns / 3 - Vs / Ns := by
  subst en0s eQ2 eVs eNs
  field_simp
  ring

/-- For three wafers, the effective group size equals the average of the three products of counts from two different wafers, divided by the mean count. -/
theorem effective_size_eq_mean_pair_product_div_mean_count (p q r Ns Q2 n0s : ℝ) (hp : 0 < p) (hq : 0 < q) (hr : 0 < r) (eNs : Ns = p + q + r)
    (eQ2 : Q2 = p ^ 2 + q ^ 2 + r ^ 2) (en0s : n0s = (Ns - Q2 / Ns) / 2) :
    n0s = (p * q + p * r + q * r) / 3 / (Ns / 3) := by
  subst en0s eQ2 eNs
  field_simp
  ring

/-- For two wafers with counts p and q, the effective group size equals the harmonic mean 2pq/(p + q) of the counts. -/
theorem two_wafer_effective_size_eq_harmonic_mean (p q : ℝ) (hp : 0 < p) (hq : 0 < q) :
    p + q - (p ^ 2 + q ^ 2) / (p + q) = 2 * p * q / (p + q) := by
  field_simp
  ring

/-- For three wafers, the fraction by which the effective group size falls short of the mean count equals the sample variance of the counts divided by three times the squared mean count. -/
theorem relative_shortfall_of_effective_size_from_mean_count (p q r Ns Vs Q2 n0s : ℝ) (hp : 0 < p) (hq : 0 < q) (hr : 0 < r) (eNs : Ns = p + q + r)
    (eVs : Vs = ((p - Ns / 3) ^ 2 + (q - Ns / 3) ^ 2 + (r - Ns / 3) ^ 2) / 2)
    (eQ2 : Q2 = p ^ 2 + q ^ 2 + r ^ 2) (en0s : n0s = (Ns - Q2 / Ns) / 2) :
    1 - n0s / (Ns / 3) = Vs / (3 * (Ns / 3) ^ 2) := by
  subst en0s eQ2 eVs eNs
  field_simp
  ring

/-- The product (mh − count)(count − cl), summed over three wafers, equals three times the same product at the mean count minus twice the sample variance of the counts. -/
theorem sum_of_count_margin_products_from_mean_and_variance (p q r mh cl Ns Vs : ℝ) (hp : 0 < p) (hq : 0 < q) (hr : 0 < r) (hmh : 0 < mh)
    (hcl : 0 < cl) (eNs : Ns = p + q + r)
    (eVs : Vs = ((p - Ns / 3) ^ 2 + (q - Ns / 3) ^ 2 + (r - Ns / 3) ^ 2) / 2) :
    (mh - p) * (p - cl) + (mh - q) * (q - cl) + (mh - r) * (r - cl) = 3 * (mh - Ns / 3) * (Ns / 3 - cl) - 2 * Vs := by
  subst eVs eNs
  ring

/-- For a positive mean count x, planned count mh and interior count cl, the difference between (mh − cl)²/(4·mh·cl) and (mh − x)(x − cl)/x² equals the square of (mh + cl)·x − 2·mh·cl divided by 4·mh·cl·x². -/
theorem ceiling_sub_relative_margin_product_eq_square_quotient (x mh cl : ℝ) (hx : 0 < x) (hmh : 0 < mh) (hcl : 0 < cl) :
    (mh - cl) ^ 2 / (4 * mh * cl) - (mh - x) * (x - cl) / x ^ 2 = ((mh + cl) * x - 2 * mh * cl) ^ 2 / (4 * mh * cl * x ^ 2) := by
  field_simp
  ring

end EffectiveNumberOfSitesPerWafer
